import Mathlib

/-!
# Noise margins of inverters: mean-to-spread ratio and squared deviations from the mean

FinFET inverters are simulated independently from one distribution of device parameters; an inverter fails if its low-level noise margin is at or below zero. For normally distributed margins with mean μ and standard deviation σ, the failure probability is Φ(−β), where β = μ/σ and Φ is the standard normal distribution function. The estimate of β is affected by sampling error and by numerical errors in the margins. The numerical errors change the sample standard deviation through their deviations from their own mean.

In the first theorem, x is the mean margin μ and y is the standard deviation σ, both positive, so x / y is β. In the second, u, v and w are three positive values, such as the numerical errors in a sample of three margins, and (u + v + w) / 3 is their mean.
-/

open Real

namespace NoiseMarginsOfInvertersMeanTo

/-- At fixed positive mean margin x, the derivative of the ratio β = x / y with respect to the standard deviation y > 0 is −β / y. -/
theorem deriv_mean_over_std_with_respect_to_std (x y : ℝ) (hx : 0 < x) (hy : 0 < y) :
    deriv (fun y ↦ x / y) y = (-(x / y)) / y := by
  have hder : HasDerivAt (fun y ↦ x / y) _ y :=
    (hasDerivAt_const _ x).fun_div (hasDerivAt_id' _) (by positivity)
  rw [hder.deriv]
  ring

/-- For three positive values, the sum of the squared deviations from their mean equals the sum of their squares minus one third of the square of their sum. -/
theorem sum_sq_deviations_from_mean_of_three_values (u v w : ℝ) (hu : 0 < u) (hv : 0 < v) (hw : 0 < w) :
    (u - (u + v + w) / 3) ^ 2 + (v - (u + v + w) / 3) ^ 2 + (w - (u + v + w) / 3) ^ 2 = u ^ 2 + v ^ 2 + w ^ 2 - (u + v + w) ^ 2 / 3 := by
  ring

end NoiseMarginsOfInvertersMeanTo
